import Mathlib

/-!
# Level shift and error ratio of the combined correction

In muffin-tin-orbital calculations, the combined correction restores the norm lost by integrating over spheres instead of cells and truncating the angular momentum. Let O be this norm relative to the retained norm. The symbol r is O₀, its value at envelope energy κ²=0.

The corrected level is taken as the Rayleigh quotient E_R = (E_A+V₀O₀)/(1+O₀), where E_A is the uncorrected level and V₀ the constant potential outside the spheres. In the first theorem, p is E_A and v is V₀.

With scaled energies ε = 2m(E−V₀)/ħ², the quotient reads ε_R = ε_A/(1+O₀). For an empty lattice with true level ε₀, the further premise is ε_A = ε₀(1+Ō), where Ō is the mean of O over 0≤κ²≤ε₀. In the second theorem, p is ρ = Ō/O₀−1, so (1+p)r is Ō.
-/

open Real

namespace LevelShiftAndErrorRatioOf

/-- For positive O₀, E_A and V₀, the Rayleigh quotient E_R = (E_A + V₀O₀)/(1 + O₀) differs from the uncorrected level by E_R − E_A = −(E_A − V₀)O₀/(1 + O₀). -/
theorem combined_correction_level_shift (r p v : ℝ) (hr : 0 < r) (hp : 0 < p) (hv : 0 < v) :
    (p + v * r) / (1 + r) - p = (-(p - v)) * r / (1 + r) := by
  field_simp
  ring

/-- For positive O₀ and ρ, with Ō = (1 + ρ)O₀, the relative error (1 + Ō)/(1 + O₀) − 1 of the corrected level, divided by the relative error Ō of the uncorrected level, equals ρ/[(1 + ρ)(1 + O₀)]. -/
theorem ratio_of_corrected_to_uncorrected_level_error (r p : ℝ) (hr : 0 < r) (hp : 0 < p) :
    ((1 + (1 + p) * r) / (1 + r) - 1) / ((1 + p) * r) = p / ((1 + p) * (1 + r)) := by
  field_simp
  ring

end LevelShiftAndErrorRatioOf
